import Mathlib

/-!
# Index change and harmonic distortion in an abrupt-junction phase shifter

A reverse-biased pn junction shifts the phase of light as its depletion width follows a sinusoidal voltage. The junction is abrupt, with uniform, fully ionised doping, and the depletion approximation holds. The optical mode has constant weight in the strips swept by the depletion edges.

Na and Nd are the acceptor and donor densities, and Nr = Na·Nd/(Na + Nd). The total depletion width is w, of which xn lies on the donor side and xp on the acceptor side. Electrons and holes lower the refractive index by ae and ah per unit density.

md is the voltage amplitude divided by the sum of built-in potential and mean reverse bias. To leading order in md, the second and third harmonics of the optical phase have amplitudes md/8 and md²/32 relative to the fundamental.
-/

open Real

namespace IndexChangeAndHarmonicDistortionIn

/-- The index increases due to the removed electrons and holes, each multiplied by the depletion width on its side, add up to (ae + ah)·Nr·w. -/
theorem depletion_index_change_eq_total_width_form (w Na Nd ae ah Nr xn xp : ℝ) (hw : 0 < w) (hNa : 0 < Na) (hNd : 0 < Nd) (hae : 0 < ae)
    (hah : 0 < ah) (eNr : Nr = Na * Nd / (Na + Nd)) (exn : xn = w * Na / (Na + Nd))
    (exp : xp = w * Nd / (Na + Nd)) :
    ae * Nd * xn + ah * Na * xp = (ae + ah) * Nr * w := by
  subst exp exn eNr
  ring

/-- Twice the square of the leading-order second-harmonic ratio md/8 equals the leading-order third-harmonic ratio md²/32. -/
theorem two_mul_second_harmonic_ratio_sq_eq_third (md : ℝ) (hmd : 0 < md) :
    2 * (md / 8) ^ 2 = md ^ 2 / 32 := by
  ring

end IndexChangeAndHarmonicDistortionIn
